import Mathlib

/-!
# Diffusion MTF of a back-illuminated field-free layer

In a back-illuminated pixel, carriers generated at the back surface (depth zz=0) diffuse, with coefficient DD and no bulk recombination, across a field-free layer of thickness dd and are collected at zz=dd. The surface recombination velocity is SS. The generation rate per area is gg·(1+m·cos(kk·x)), with lateral position x, modulation depth m and angular wavenumber kk. Write q=kk·dd and sg=SS·dd/DD. Hq is the ratio of collected to generated modulation amplitude, η=1/(1+sg) the collection efficiency, and Mq=Hq/η the modulation transfer function (MTF). In scaled time τ=DD·t/dd², taubar is the mean arrival time of the collected carriers. The depth mode sin(mu·(1−u)), with u=zz/dd, has squared norm Nmu on 0≤u≤1 and contributes cmu·exp(−mu²τ) to the arrival-time density in τ. The closed forms of these quantities and of the density profiles are taken as given.
-/

open Real

namespace DiffusionMtfOfABackIlluminated

/-- For the uniform density component n₀ = gg·(dd − zz)/(DD + SS·dd), the diffusion flux −DD·n₀′ at any positive depth plus the surface recombination rate SS·n₀(0) equals the mean generation rate gg. -/
theorem uniform_flux_plus_surface_loss_eq_generation (zz dd DD SS gg : ℝ) (hzz : 0 < zz) (hdd : 0 < dd) (hDD : 0 < DD) (hSS : 0 < SS)
    (hgg : 0 < gg) :
    (-DD) * deriv (fun zz ↦ gg * (dd - zz) / (DD + SS * dd)) zz + SS * (gg * (dd - 0) / (DD + SS * dd)) = gg := by
  have hder : HasDerivAt (fun zz ↦ gg * (dd - zz) / (DD + SS * dd)) _ zz :=
    (((hasDerivAt_id' _).const_sub dd).const_mul gg).div_const (DD + SS * dd)
  rw [hder.deriv]
  field_simp
  ring

/-- The diffusion flux of the uniform density component, divided by the mean generation rate gg, equals the collection efficiency 1/(1 + SS·dd/DD). -/
theorem uniform_flux_fraction_eq_collection_efficiency (zz dd DD SS gg : ℝ) (hzz : 0 < zz) (hdd : 0 < dd) (hDD : 0 < DD) (hSS : 0 < SS)
    (hgg : 0 < gg) :
    (-DD) * deriv (fun zz ↦ gg * (dd - zz) / (DD + SS * dd)) zz / gg = 1 / (1 + SS * dd / DD) := by
  have hder : HasDerivAt (fun zz ↦ gg * (dd - zz) / (DD + SS * dd)) _ zz :=
    (((hasDerivAt_id' _).const_sub dd).const_mul gg).div_const (DD + SS * dd)
  rw [hder.deriv]
  field_simp

/-- The modulated density profile nₖ = gg·sinh(kk·(dd − zz))/(DD·kk·cosh(kk·dd) + SS·sinh(kk·dd)) satisfies the back-surface condition −DD·nₖ′(0) + SS·nₖ(0) = gg. -/
theorem modulated_density_satisfies_surface_condition (kk dd DD SS gg : ℝ) (hkk : 0 < kk) (hdd : 0 < dd) (hDD : 0 < DD) (hSS : 0 < SS)
    (hgg : 0 < gg) :
    (-DD) * deriv (fun zz ↦ gg * sinh (kk * (dd - zz)) / (DD * kk * cosh (kk * dd) + SS * sinh (kk * dd))) 0 + SS * (gg * sinh (kk * (dd - 0)) / (DD * kk * cosh (kk * dd) + SS * sinh (kk * dd))) = gg := by
  have hder : HasDerivAt (fun zz ↦ gg * sinh (kk * (dd - zz)) / (DD * kk * cosh (kk * dd) + SS * sinh (kk * dd))) _ 0 :=
    ((((hasDerivAt_id' _).const_sub dd).const_mul kk).sinh.const_mul gg).div_const (DD * kk * cosh (kk * dd) + SS * sinh (kk * dd))
  rw [hder.deriv]
  field_simp
  ring

/-- For a perfectly passivated surface, sg = 0, the MTF expression (1 + sg)/(cosh q + sg·sinh(q)/q) reduces to 1/cosh q. -/
theorem passivated_surface_mtf_eq_sech (q : ℝ) (hq : 0 < q) (hne : cosh q + 0 * sinh q / q ≠ 0) :
    (1 + 0) / (cosh q + 0 * sinh q / q) = 1 / cosh q := by
  ring

/-- The arrival-time coefficient cmu = 2·mu²·sin(mu)/(mu − sin(mu)·cos(mu)) equals mu·sin(mu)/Nmu, where Nmu = (mu − sin(mu)·cos(mu))/(2·mu) is the squared norm of the mode. -/
theorem arrival_coefficient_in_terms_of_mode_norm (mu Nmu cmu : ℝ) (hmu : 0 < mu) (hne : mu - sin mu * cos mu ≠ 0) (hne1 : Nmu ≠ 0)
    (eNmu : Nmu = (mu - sin mu * cos mu) / (2 * mu))
    (ecmu : cmu = 2 * mu ^ 2 * sin mu / (mu - sin mu * cos mu)) :
    cmu = mu * sin mu / Nmu := by
  subst ecmu eNmu
  field_simp

/-- The mean scaled arrival time taubar = (3 + sg)/(6·(1 + sg)) equals 1/6 + η/3, with η = 1/(1 + sg). -/
theorem mean_arrival_time_in_terms_of_efficiency (sg taubar : ℝ) (hsg : 0 < sg) (etaubar : taubar = (3 + sg) / (6 * (1 + sg))) :
    taubar = 1 / 6 + 1 / (3 * (1 + sg)) := by
  subst etaubar
  field_simp
  ring

/-- Twice the mean scaled arrival time taubar = (3 + sg)/(6·(1 + sg)), which is the lateral variance in units of dd², equals (1 + 2η)/3, with η = 1/(1 + sg). -/
theorem twice_mean_arrival_time_in_terms_of_efficiency (sg taubar : ℝ) (hsg : 0 < sg) (etaubar : taubar = (3 + sg) / (6 * (1 + sg))) :
    2 * taubar = (1 + 2 / (1 + sg)) / 3 := by
  subst etaubar
  field_simp
  ring

/-- The profile ψ = cosh(kk·zz) + (SS/(DD·kk))·sinh(kk·zz) satisfies the back-surface condition without generation at the surface, DD·ψ′(0) = SS·ψ(0). -/
theorem profile_satisfies_source_free_surface_condition (kk DD SS : ℝ) (hkk : 0 < kk) (hDD : 0 < DD) (hSS : 0 < SS) :
    DD * deriv (fun zz ↦ cosh (kk * zz) + SS / (DD * kk) * sinh (kk * zz)) 0 = SS * (cosh (kk * 0) + SS / (DD * kk) * sinh (kk * 0)) := by
  have hder : HasDerivAt (fun zz ↦ cosh (kk * zz) + SS / (DD * kk) * sinh (kk * zz)) _ 0 :=
    ((hasDerivAt_id' _).const_mul kk).cosh.fun_add (((hasDerivAt_id' _).const_mul kk).sinh.const_mul (SS / (DD * kk)))
  rw [hder.deriv]
  simp only [Real.sinh_eq, Real.cosh_eq, Real.tanh_eq_sinh_div_cosh]
  field_simp
  ring

/-- The reciprocal of the MTF Mq = (1 + sg)/(cosh q + sg·sinh(q)/q) is the weighted mean η·cosh q + (1 − η)·sinh(q)/q, with η = 1/(1 + sg). -/
theorem inverse_mtf_eq_efficiency_weighted_mean (q sg Mq : ℝ) (hq : 0 < q) (hsg : 0 < sg)
    (eMq : Mq = (1 + sg) / (cosh q + sg * sinh q / q)) :
    1 / Mq = cosh q / (1 + sg) + (1 - 1 / (1 + sg)) * sinh q / q := by
  subst eMq
  field_simp
  ring

/-- At fixed q, the derivative of the MTF with respect to the scaled surface recombination velocity sg is (cosh q − sinh(q)/q)·Hq², where Hq = 1/(cosh q + sg·sinh(q)/q). -/
theorem mtf_derivative_wrt_surface_recombination (q sg Hq : ℝ) (hq : 0 < q) (hsg : 0 < sg) (eHq : Hq = 1 / (cosh q + sg * sinh q / q)) :
    deriv (fun sg ↦ (1 + sg) / (cosh q + sg * sinh q / q)) sg = (cosh q - sinh q / q) * Hq ^ 2 := by
  subst eHq
  have hder : HasDerivAt (fun sg ↦ (1 + sg) / (cosh q + sg * sinh q / q)) _ sg :=
    ((hasDerivAt_id' _).const_add 1).fun_div ((((hasDerivAt_id' _).mul_const (sinh q)).div_const q).const_add (cosh q)) (by positivity)
  rw [hder.deriv]
  field_simp
  ring

end DiffusionMtfOfABackIlluminated
